import Mathlib

/-!
# Slopes of the balanced photon threshold for tin-oxide pillars

In a model negative-tone tin-oxide film, a cell stays after development if it absorbs at least a threshold number n of EUV photons, and dissolves otherwise. The absorbed counts are Poisson distributed, with mean u in a pillar cell and mean v in a cell of the dark gap between two pillars, where u > v > 0. A pillar is missing if its cell stays below the threshold, and two pillars merge if the gap cell reaches it. For a cell of mean μ, the tail exponent is μ − n + n log(n/μ), with the natural logarithm. The exponents of the two failures are equal at the balanced threshold Ns = (u − v)/log(u/v), the logarithmic mean of u and v.
-/

open Real

namespace SlopesOfTheBalancedPhotonThreshold

/-- The derivative of the balanced threshold with respect to the mean count u of the pillar cell, at fixed v, is (1 − Ns/u)/log(u/v). -/
theorem deriv_balanced_threshold_pillar_mean (u v Ns : ℝ) (hu : 0 < u) (hv : 0 < v) (hne : log (u / v) ≠ 0)
    (eNs : Ns = (u - v) / log (u / v)) :
    deriv (fun u ↦ (u - v) / log (u / v)) u = (1 - Ns / u) / log (u / v) := by
  subst eNs
  have hder : HasDerivAt (fun u ↦ (u - v) / log (u / v)) _ u :=
    ((hasDerivAt_id' _).sub_const v).fun_div (((hasDerivAt_id' _).div_const v).log (by positivity)) hne
  rw [hder.deriv]
  field_simp

/-- The derivative of the balanced threshold with respect to the mean count v of the gap cell, at fixed u, is (Ns/v − 1)/log(u/v). -/
theorem deriv_balanced_threshold_gap_mean (u v Ns : ℝ) (hu : 0 < u) (hv : 0 < v) (hne : log (u / v) ≠ 0)
    (eNs : Ns = (u - v) / log (u / v)) :
    deriv (fun v ↦ (u - v) / log (u / v)) v = (Ns / v - 1) / log (u / v) := by
  subst eNs
  have hder : HasDerivAt (fun v ↦ (u - v) / log (u / v)) _ v :=
    ((hasDerivAt_id' _).const_sub u).fun_div (((hasDerivAt_const _ u).fun_div (hasDerivAt_id' _) (by positivity)).log (by positivity)) hne
  rw [hder.deriv]
  field_simp
  ring

/-- The derivatives of the balanced threshold with respect to the pillar mean and the gap mean add up to the square of the threshold divided by the product of the two means. -/
theorem sum_of_threshold_slopes_eq_sq_div_mul (u v Ns : ℝ) (hu : 0 < u) (hv : 0 < v) (hne : log (u / v) ≠ 0)
    (eNs : Ns = (u - v) / log (u / v)) :
    deriv (fun u ↦ (u - v) / log (u / v)) u + deriv (fun v ↦ (u - v) / log (u / v)) v = Ns ^ 2 / (u * v) := by
  subst eNs
  have hder1 : HasDerivAt (fun u ↦ (u - v) / log (u / v)) _ u :=
    ((hasDerivAt_id' _).sub_const v).fun_div (((hasDerivAt_id' _).div_const v).log (by positivity)) hne
  have hder2 : HasDerivAt (fun v ↦ (u - v) / log (u / v)) _ v :=
    ((hasDerivAt_id' _).const_sub u).fun_div (((hasDerivAt_const _ u).fun_div (hasDerivAt_id' _) (by positivity)).log (by positivity)) hne
  rw [hder1.deriv, hder2.deriv]
  field_simp
  ring

end SlopesOfTheBalancedPhotonThreshold
